import Mathlib

/-!
# Quasi-static channel potential of a MOS switch under a falling gate voltage

An n-channel MOS switch connects a fixed voltage source (x = 0) to a hold node (x = Ls). The channel has length Ls, width Ws and constant mobility ms; cp is the gate capacitance per area. The gate voltage falls at the constant rate Us, u is the gate overdrive measured from the source, and v is the node voltage relative to the source.

The premises are the gradual-channel model with drift current only, a channel potential ψ (measured from the source) small compared with u, and the quasi-static approximation, which drops ∂ψ/∂t. The current towards the node is then −ms·Ws·cp·u·∂ψ/∂x, and the profile, taken as given, is

ψ(x) = v·x/Ls − Us·x·(Ls − x)/(2·ms·u).

Its second term is the sag below the straight line v·x/Ls. The theorems take all parameters, including u and v, as positive.
-/

open Real

namespace QuasiStaticChannelPotentialOfA

/-- At the middle of the channel, x = Ls/2, the sag of the potential below the straight line equals Us·Ls²/(8·ms·u). -/
theorem potential_sag_at_channel_midpoint (Ls ms u Us : ℝ) (hLs : 0 < Ls) (hms : 0 < ms) (hu : 0 < u) (hUs : 0 < Us) :
    Us * (Ls / 2) * (Ls - Ls / 2) / (2 * ms * u) = Us * Ls ^ 2 / (8 * ms * u) := by
  ring

/-- For the quasi-static profile with v > 0, the current into the hold node at x = Ls equals −b·u·v − Cox·Us/2, where b = ms·cp·Ws/Ls and Cox = cp·Ws·Ls is the gate-to-channel capacitance. The first term is conduction through the conductance b·u, and the second is the charge per unit time that the falling gate drives onto the node through half of Cox. -/
theorem node_current_eq_conduction_plus_half_channel_charge_rate (Ls Ws cp ms u v Us : ℝ) (hLs : 0 < Ls) (hWs : 0 < Ws) (hcp : 0 < cp) (hms : 0 < ms)
    (hu : 0 < u) (hv : 0 < v) (hUs : 0 < Us) :
    (-ms) * Ws * cp * u * deriv (fun x ↦ v * x / Ls - Us * x * (Ls - x) / (2 * ms * u)) Ls = (-(ms * cp * Ws / Ls)) * u * v - cp * Ws * Ls * Us / 2 := by
  have hder : HasDerivAt (fun x ↦ v * x / Ls - Us * x * (Ls - x) / (2 * ms * u)) _ Ls :=
    (((hasDerivAt_id' _).const_mul v).div_const Ls).fun_sub ((((hasDerivAt_id' _).const_mul Us).fun_mul ((hasDerivAt_id' _).const_sub Ls)).div_const (2 * ms * u))
  rw [hder.deriv]
  field_simp
  ring

end QuasiStaticChannelPotentialOfA
